import Mathlib

/-!
# Sensitivity of a bubbler's dopant delivery rate to saturation efficiency and total pressure

A carrier gas bubbles through a pure, volatile dopant liquid and leaves as an ideal mixture of carrier and vapour. Composition and temperature are uniform over the outlet, both species move with the same local velocity, and nothing reacts. Here p is the vapour pressure of the liquid, Pt the total outlet pressure, and s the saturation efficiency, defined so that the dopant partial pressure at the outlet is s·p. The carrier partial pressure is Pt − s·p, which is positive in the bubbler. The molar dopant flow divided by the molar outlet flow of carrier alone is then s·p/(Pt − s·p). The theorems differentiate the natural logarithm of this flow ratio, which gives the relative sensitivities of the delivery rate at fixed carrier flow. They assume that p, s and Pt are positive and that Pt − s·p ≠ 0.
-/

open Real

namespace SensitivityOfABubblerSDopant

/-- At fixed vapour pressure and total pressure, s times the derivative with respect to s of the logarithm of the dopant-to-carrier flow ratio equals Pt/(Pt − s·p), the total pressure divided by the carrier partial pressure. -/
theorem log_sensitivity_of_flow_ratio_to_saturation_efficiency (p s Pt : ℝ) (hp : 0 < p) (hs : 0 < s) (hPt : 0 < Pt) (hne : Pt - s * p ≠ 0) :
    deriv (fun s ↦ log (s * p / (Pt - s * p))) s * s = Pt / (Pt - s * p) := by
  have hder : HasDerivAt (fun s ↦ log (s * p / (Pt - s * p))) _ s :=
    (((hasDerivAt_id' _).mul_const p).fun_div (((hasDerivAt_id' _).mul_const p).const_sub Pt) hne).log (by positivity)
  rw [hder.deriv]
  field_simp
  ring

/-- At fixed vapour pressure and saturation efficiency, Pt times the derivative with respect to Pt of the logarithm of the dopant-to-carrier flow ratio equals −Pt/(Pt − s·p). -/
theorem log_sensitivity_of_flow_ratio_to_total_pressure (p s Pt : ℝ) (hp : 0 < p) (hs : 0 < s) (hPt : 0 < Pt) (hne : Pt - s * p ≠ 0) :
    deriv (fun Pt ↦ log (s * p / (Pt - s * p))) Pt * Pt = (-Pt) / (Pt - s * p) := by
  have hder : HasDerivAt (fun Pt ↦ log (s * p / (Pt - s * p))) _ Pt :=
    ((hasDerivAt_const _ (s * p)).fun_div ((hasDerivAt_id' _).sub_const (s * p)) hne).log (by positivity)
  rw [hder.deriv]
  field_simp
  ring

end SensitivityOfABubblerSDopant
